import Mathlib

/-!
# The ZORA Hamiltonian: its kinetic factor and the mass-velocity term

An electron has static potential energy V < 2c² (Hartree atomic units; cl is the speed of light c). Eliminating the Dirac equation's small component χ at zeroth order in E/(2c²−V), with E measured from the rest energy, gives the ZORA Hamiltonian V + σ·pKσ·p, where K = c²/(2c²−V).

In the identity for K, wv is −V. In the completed square, wv is instead 2c²−V, and the real numbers av and bv stand for σ·pφ (φ is the large component) and χ.

Giving χ the weight s (ss) in the norm links ZORA (s=0) to Dirac (s=1). A free electron with momentum magnitude p (ps) then obeys E(2c²+sE) = c²p². The root that stays finite as c→∞ is E = p²/(1+√(1+sqp²)), where q is 1/c².
-/

open Real

namespace TheZoraHamiltonianItsKineticFactor

/-- Where the potential energy V is negative, the ZORA factor K = c²/(2c² − V) equals exactly 1/2 + V/(4c²) + V²/[4c²(2c² − V)]. -/
theorem zora_kinetic_factor_expansion_with_remainder (cl wv : ℝ) (hcl : 0 < cl) (hwv : 0 < wv) :
    cl ^ 2 / (2 * cl ^ 2 + wv) = 1 / 2 - wv / (4 * cl ^ 2) + wv ^ 2 / (4 * cl ^ 2 * (2 * cl ^ 2 + wv)) := by
  field_simp
  ring

/-- For D = 2c² − V > 0 and real numbers a and b standing for σ·pφ and χ, the terms 2cab − Db² of the Dirac quadratic form equal the ZORA kinetic term c²a²/D minus D(b − ca/D)². -/
theorem complete_square_in_small_component (av bv cl wv : ℝ) (hcl : 0 < cl) (hwv : 0 < wv) :
    2 * cl * av * bv - wv * bv ^ 2 = cl ^ 2 * av ^ 2 / wv - wv * (bv - cl * av / wv) ^ 2 := by
  field_simp
  ring

/-- For positive momentum p and positive weight s, the derivative of the free-particle energy p²/(1 + √(1 + sqp²)) with respect to q = 1/c² at q = 0 is −sp⁴/8, which is s times the Pauli mass-velocity coefficient. -/
theorem free_particle_mass_velocity_coefficient_proportional_to_weight (ps ss : ℝ) (hps : 0 < ps) (hss : 0 < ss) (hne : 1 + √(1 + ss * 0 * ps ^ 2) ≠ 0) :
    deriv (fun q ↦ ps ^ 2 / (1 + √(1 + ss * q * ps ^ 2))) 0 = (-ss) * ps ^ 4 / 8 := by
  have hder : HasDerivAt (fun q ↦ ps ^ 2 / (1 + √(1 + ss * q * ps ^ 2))) _ 0 :=
    (hasDerivAt_const _ (ps ^ 2)).fun_div ((((((hasDerivAt_id' _).const_mul ss).mul_const (ps ^ 2)).const_add 1).sqrt (by positivity)).const_add 1) (by positivity)
  rw [hder.deriv]
  simp
  ring

end TheZoraHamiltonianItsKineticFactor
